import Mathlib

/-!
# Electrons held against a diffuse surface: steps from the linearised Boltzmann equation

A uniform force of magnitude G presses the electrons of a semiconductor (z > 0) towards its surface at z = 0. The electrons are non-degenerate, move classically and have isotropic effective mass M. K is the thermal energy kT, and tc is the constant relaxation time of bulk collisions. The surface is diffuse: electrons leave it without drift. A weak, steady, uniform field along the surface changes their distribution slightly.

In the first theorem v is the velocity component along this field; in the second it is the component normal to the surface, positive away from it. There z is the distance from the surface, and tz is the time since an electron now at z with normal velocity v left the surface, on a collision-free path. gsol is the first-order change of the distribution divided by the change without surface scattering.
-/

open Real

namespace ElectronsHeldAgainstADiffuseSurface

/-- The derivative of the Maxwell factor exp(−Mv²/(2K)) with respect to the velocity component v is −Mv/K times the factor itself. -/
theorem deriv_maxwell_factor_wrt_velocity (M K v : ℝ) (hM : 0 < M) (hK : 0 < K) :
    deriv (fun v ↦ exp ((-M) * v ^ 2 / (2 * K))) v = (-M) * v / K * exp ((-M) * v ^ 2 / (2 * K)) := by
  have hder : HasDerivAt (fun v ↦ exp ((-M) * v ^ 2 / (2 * K))) _ v :=
    ((((hasDerivAt_id' _).fun_pow 2).const_mul (-M)).div_const (2 * K)).exp
  rw [hder.deriv]
  ring

/-- The function gsol = 1 − exp(−tz/tc), with tz expressed through z and v, satisfies the reduced Boltzmann equation v ∂g/∂z − (G/M) ∂g/∂v = (1 − g)/tc at every z > 0. -/
theorem orbit_time_solution_satisfies_boltzmann_equation (z M G tc v tz gsol : ℝ) (hz : 0 < z) (hM : 0 < M) (hG : 0 < G) (htc : 0 < tc)
    (etz : tz = M * (√(v ^ 2 + 2 * G * z / M) - v) / G) (egsol : gsol = 1 - exp ((-tz) / tc)) :
    v * deriv (fun z ↦ 1 - exp ((-(M * (√(v ^ 2 + 2 * G * z / M) - v) / G)) / tc)) z - G / M * deriv (fun v ↦ 1 - exp ((-(M * (√(v ^ 2 + 2 * G * z / M) - v) / G)) / tc)) v = (1 - gsol) / tc := by
  subst egsol etz
  have hder1 : HasDerivAt (fun z ↦ 1 - exp ((-(M * (√(v ^ 2 + 2 * G * z / M) - v) / G)) / tc)) _ z :=
    (((((((((hasDerivAt_id' _).const_mul (2 * G)).div_const M).const_add (v ^ 2)).sqrt (by positivity)).sub_const v).const_mul M).div_const G).fun_neg.div_const tc).exp.const_sub 1
  have hder2 : HasDerivAt (fun v ↦ 1 - exp ((-(M * (√(v ^ 2 + 2 * G * z / M) - v) / G)) / tc)) _ v :=
    ((((((((hasDerivAt_id' _).fun_pow 2).add_const (2 * G * z / M)).sqrt (by positivity)).fun_sub (hasDerivAt_id' _)).const_mul M).div_const G).fun_neg.div_const tc).exp.const_sub 1
  rw [hder1.deriv, hder2.deriv]
  field_simp
  ring

end ElectronsHeldAgainstADiffuseSurface
